import Mathlib

/-!
# Restoring current and decay time from clamped ion-strike transients

An ion strike on the off nMOS transistor of an inverter pulls the high output to ground. The collection current is modelled as (Q/T)·exp(−t/T), with collected charge Q and decay time T. An ideal clamp holds the output at ground until this current has fallen to the restoring current ic of the pMOS transistor, which gives the width T·log(Q/(T·ic)). Widths from several strikes are fitted by a straight line in log(Q/q), where q is the geometric mean of the collected charges. The slope is T, and the intercept a is the fitted width at Q = q. The restoring current inferred from the fit is (q/T)·exp(−a/T). The factor s rescales charge and restoring current together.
-/

open Real

namespace RestoringCurrentAndDecayTimeFrom

/-- At fixed q and a, the derivative of the logarithm of the inferred restoring current with respect to the decay time T is (a/T − 1)/T. -/
theorem deriv_log_inferred_current_wrt_decay_time (T q a : ℝ) (hT : 0 < T) (hq : 0 < q) (ha : 0 < a) :
    deriv (fun T ↦ log (q / T * exp ((-a) / T))) T = (a / T - 1) / T := by
  have hder : HasDerivAt (fun T ↦ log (q / T * exp ((-a) / T))) _ T :=
    (((hasDerivAt_const _ q).fun_div (hasDerivAt_id' _) (by positivity)).fun_mul ((hasDerivAt_const _ (-a)).fun_div (hasDerivAt_id' _) (by positivity)).exp).log (by positivity)
  rw [hder.deriv]
  field_simp
  ring

/-- At fixed q and T, the derivative of the logarithm of the inferred restoring current with respect to the intercept a is −1/T. -/
theorem deriv_log_inferred_current_wrt_intercept (T q a : ℝ) (hT : 0 < T) (hq : 0 < q) (ha : 0 < a) :
    deriv (fun a ↦ log (q / T * exp ((-a) / T))) a = (-1) / T := by
  have hder : HasDerivAt (fun a ↦ log (q / T * exp ((-a) / T))) _ a :=
    (((hasDerivAt_id' _).fun_neg.div_const T).exp.const_mul (q / T)).log (by positivity)
  rw [hder.deriv]
  field_simp

/-- The width at charge q stays the same when the charge and the restoring current are both multiplied by s at fixed decay time. -/
theorem width_invariant_under_common_charge_current_scaling (T q ic s : ℝ) (hT : 0 < T) (hq : 0 < q) (hic : 0 < ic) (hs : 0 < s) :
    T * log (s * q / (T * s * ic)) = T * log (q / (T * ic)) := by
  field_simp

end RestoringCurrentAndDecayTimeFrom
